import Mathlib

/-!
# Thickness windows for a single hard-mask layer in a silicon fin etch

A spacer line patterns a hard-mask layer of thickness b, which then patterns a silicon fin of depth d. The spacer has height a, its width times its aspect-ratio limit. Both etches have the same selectivity S and fractional overetch o, and g = S/(1+o) is the gain. Masks lose height uniformly and lose no width. Cutting a layer consumes mask height equal to the layer's thickness divided by g, and succeeds if the mask lasts to the end.

The first etch therefore requires b ≤ g·a and leaves a spacer residue of height a − b/g. If this residue is removed, the silicon etch requires b ≥ d/g. If it is kept, with g > 1 and d > g·a, the requirement is b ≥ (d − g·a)/(g − 1). The theorems are algebraic identities for these window edges, with a, d and g positive.
-/

open Real

namespace ThicknessWindowsForASingleHard

/-- With the spacer residue removed, the upper edge g·a of the hard-mask thickness window minus its lower edge d/g equals (g²·a − d)/g. -/
theorem window_width_residue_removed (a d g : ℝ) (ha : 0 < a) (hd : 0 < d) (hg : 0 < g) :
    g * a - d / g = (g ^ 2 * a - d) / g := by
  field_simp

/-- With the spacer residue kept and g ≠ 1, the upper edge g·a of the hard-mask thickness window minus its lower edge (d − g·a)/(g − 1) equals (g²·a − d)/(g − 1). -/
theorem window_width_residue_kept (a d g : ℝ) (ha : 0 < a) (hd : 0 < d) (hg : 0 < g) (hne : g - 1 ≠ 0) :
    g * a - (d - g * a) / (g - 1) = (g ^ 2 * a - d) / (g - 1) := by
  field_simp
  ring

/-- At the greatest hard-mask thickness b = g·a, the spacer residue a − b/g and the hard mask together have height g·a, that of the hard mask alone. -/
theorem total_mask_height_at_greatest_hard_mask_thickness (a g : ℝ) (ha : 0 < a) (hg : 0 < g) :
    a - g * a / g + g * a = g * a := by
  field_simp
  ring

end ThicknessWindowsForASingleHard
